import Mathlib

/-!
# Screening and acceptor scattering of holes in a transfer-doped diamond sheet

Holes in transfer-doped diamond form a zero-thickness sheet at zero temperature, with one isotropic, parabolic, spin-degenerate subband. They scatter off uncorrelated in-plane acceptors of opposite charge. Linear Thomas–Fermi screening and Born rates are assumed. Three modes with velocities 120° apart represent equal sectors of the Fermi circle.

In SI units, qq is the hole charge, ms its mass, En its energy from the subband edge, hb is ħ, and ep the mean permittivity of the adjoining half-spaces. ps and Ns are the areal hole and acceptor densities; Dd and Ds denote the density of states, including both spins. ks and kaps are the Fermi and screening wavenumbers. Vsym is a hole's screened potential energy from one acceptor at wavenumber Kw, and Vs its magnitude at wavenumber √3·ks. Gs = π·Ns/(hb·Ds) is the strong-screening scattering rate, wsym the rate from one mode to another.
-/

open Real

namespace ScreeningAndAcceptorScatteringOfHoles

/-- The number of states per area below energy En, 2πk²/(2π)² with k² = 2·ms·En/hb² and both spins counted, has derivative ms/(π·hb²) with respect to En. -/
theorem density_of_states_of_parabolic_subband (hb ms En : ℝ) (hhb : 0 < hb) (hms : 0 < ms) (hEn : 0 < En) :
    deriv (fun En ↦ 2 * π * (2 * ms * En / hb ^ 2) / (2 * π) ^ 2) En = ms / (π * hb ^ 2) := by
  have hder : HasDerivAt (fun En ↦ 2 * π * (2 * ms * En / hb ^ 2) / (2 * π) ^ 2) _ En :=
    ((((hasDerivAt_id' _).const_mul (2 * ms)).div_const (hb ^ 2)).const_mul (2 * π)).div_const ((2 * π) ^ 2)
  rw [hder.deriv]
  field_simp

/-- The screened potential energy Vsym = −1/(Dd·(1 + Kw/κ)), with κ = qq²·Dd/(2·ep), equals the bare acceptor term −qq²/(2·ep·Kw) plus the contribution of the induced hole density −Dd·Vsym. -/
theorem screened_potential_satisfies_thomas_fermi_equation (Kw qq ep Dd Vsym : ℝ) (hKw : 0 < Kw) (hqq : 0 < qq) (hep : 0 < ep) (hDd : 0 < Dd)
    (eVsym : Vsym = (-1) / (Dd * (1 + Kw / (qq ^ 2 * Dd / (2 * ep))))) :
    Vsym = (-qq ^ 2) / (2 * ep * Kw) - qq ^ 2 * Dd * Vsym / (2 * ep * Kw) := by
  subst eVsym
  field_simp
  ring

/-- With ks = √(2π·ps), kaps = qq²·Ds/(2·ep) and Vs = qq²/(2·ep·(√3·ks + kaps)), the golden-rule rate wsym = (2π/hb)·Ns·Vs²·Ds/6 from one mode to another equals Gs/(3·(1 + (√3/2)·s)²), where s = 2·ks/kaps. -/
theorem intermode_rate_in_terms_of_screening_parameter (qq ep hb ms Ns ps Ds Gs kaps ks Vs wsym : ℝ) (hqq : 0 < qq) (hep : 0 < ep)
    (hhb : 0 < hb) (hms : 0 < ms) (hNs : 0 < Ns) (hps : 0 < ps)
    (eDs : Ds = ms / (π * hb ^ 2)) (eGs : Gs = π * Ns / (hb * Ds))
    (ekaps : kaps = qq ^ 2 * Ds / (2 * ep)) (eks : ks = √(2 * π * ps))
    (eVs : Vs = qq ^ 2 / (2 * ep * (√3 * ks + kaps)))
    (ewsym : wsym = 2 * π / hb * Ns * Vs ^ 2 * Ds / 6) :
    wsym = Gs / (3 * (1 + √3 / 2 * (2 * ks / kaps)) ^ 2) := by
  subst ewsym eVs eks ekaps eGs eDs
  field_simp
  ring

/-- With the density of states Ds = ms/(π·hb²), the strong-screening scattering rate Gs equals π²·hb·Ns/ms. -/
theorem strong_screening_rate_in_terms_of_mass (hb ms Ns Ds Gs : ℝ) (hhb : 0 < hb) (hms : 0 < ms) (hNs : 0 < Ns)
    (eDs : Ds = ms / (π * hb ^ 2)) (eGs : Gs = π * Ns / (hb * Ds)) :
    Gs = π ^ 2 * hb * Ns / ms := by
  subst eGs eDs
  field_simp

/-- The ratio of hb·Gs to the Fermi energy ps/Ds equals π·Ns/ps, that is, π times the number of acceptors per hole. -/
theorem ratio_of_scattering_energy_to_fermi_energy (hb ms Ns ps Ds Gs : ℝ) (hhb : 0 < hb) (hms : 0 < ms) (hNs : 0 < Ns) (hps : 0 < ps)
    (eDs : Ds = ms / (π * hb ^ 2)) (eGs : Gs = π * Ns / (hb * Ds)) :
    hb * Gs / (ps / Ds) = π * Ns / ps := by
  subst eGs eDs
  field_simp

end ScreeningAndAcceptorScatteringOfHoles
